import Mathlib

/-!
# Kepler period and revival time of a radial Rydberg wave packet in hydrogen

A nonrelativistic electron, without external fields or radiation, is in a superposition of Rydberg states with principal quantum numbers n₀ + k. The levels are taken to be −Z²/(2(ν + k)²), where Z is the core charge and ν = n₀ − δ, with a constant quantum defect δ (hydrogen: Z = 1, δ = 0). Energies are in units of the reduced-mass Hartree energy E_μ, times in units of ħ/E_μ. At time t, component k has the phase θ = (Z²t/2)(1/ν² − 1/(ν + k)²) relative to the central one. Its terms linear and quadratic in k define the Kepler period T_cl = 2πν³/Z² and the revival time T_rev = 4πν⁴/(3Z²).

In the theorems vv is ν, zz is Z and tt is t. The symbol x is k/ν in level_spacing_second_order_with_remainder, but k itself in phase_eq_kepler_sub_revival_add_remainder. All variables are positive reals.
-/

open Real

namespace KeplerPeriodAndRevivalTimeOf

/-- For x = k/ν > 0, the energy of level k above the central level, in units of Z²/ν², is (1 − 1/(1 + x)²)/2. It equals x − 3x²/2 plus the exact remainder x³(4 + 3x)/(2(1 + x)²). -/
theorem level_spacing_second_order_with_remainder (x : ℝ) (hx : 0 < x) :
    (1 - 1 / (1 + x) ^ 2) / 2 = x - 3 * x ^ 2 / 2 + x ^ 3 * (4 + 3 * x) / (2 * (1 + x) ^ 2) := by
  field_simp
  ring

/-- For a component with offset k = x > 0 at time t > 0, the relative phase θ equals 2πkt/T_cl − 2πk²t/T_rev plus the exact remainder π(t/T_cl)k³(4ν + 3k)/(ν(ν + k)²). -/
theorem phase_eq_kepler_sub_revival_add_remainder (x vv zz tt : ℝ) (hx : 0 < x) (hvv : 0 < vv) (hzz : 0 < zz) (htt : 0 < tt) :
    zz ^ 2 * tt / 2 * (1 / vv ^ 2 - 1 / (vv + x) ^ 2) = 2 * π * x * tt / (2 * π * vv ^ 3 / zz ^ 2) - 2 * π * x ^ 2 * tt / (4 * π * vv ^ 4 / (3 * zz ^ 2)) + π * tt / (2 * π * vv ^ 3 / zz ^ 2) * x ^ 3 * (4 * vv + 3 * x) / (vv * (vv + x) ^ 2) := by
  field_simp
  ring

/-- For the level energy E(ν) = −Z²/(2ν²), with the derivative dE/dν assumed nonzero, 2π/(dE/dν) equals the Kepler period 2πν³/Z². -/
theorem two_pi_div_energy_slope_eq_kepler_period (vv zz : ℝ) (hvv : 0 < vv) (hzz : 0 < zz)
    (hne : deriv (fun vv ↦ (-zz ^ 2) / (2 * vv ^ 2)) vv ≠ 0) :
    2 * π / deriv (fun vv ↦ (-zz ^ 2) / (2 * vv ^ 2)) vv = 2 * π * vv ^ 3 / zz ^ 2 := by
  have hder : HasDerivAt (fun vv ↦ (-zz ^ 2) / (2 * vv ^ 2)) _ vv :=
    (hasDerivAt_const _ (-zz ^ 2)).fun_div (((hasDerivAt_id' _).fun_pow 2).const_mul 2) (by positivity)
  rw [hder.deriv]
  field_simp
  ring

end KeplerPeriodAndRevivalTimeOf
